import Mathlib

/-!
# Effective valences of ions in a current-carrying conductor

A neutral conductor carries a steady direct current. Free electrons scatter elastically and independently off its ions. An ion's effective valence is the direct field force plus the field-induced electronic force, divided by eE (elementary charge times field).

Two particles have coordinates x1 and x2 along the field and separation b perpendicular to it. Two electron states have momentum components p1 and p2 along the field and occupations f1 and f2.

In a mixture of species A and B, c is the number fraction of A, zA and zB are the ionic valences, qA and qB the transport cross sections, and zbar and qbar the means over all ions.

In a crystal of n host atoms and one activated atom, all have valence zv; r is the activated atom's cross section divided by a host atom's.
-/

open Real

namespace EffectiveValencesOfIonsInA

/-- The derivatives of the inverse distance between two particles with respect to their coordinates along the field add up to zero. -/
theorem inverse_distance_derivatives_cancel (x1 x2 b : ℝ) (hb : 0 < b) (hne : √((x1 - x2) ^ 2 + b ^ 2) ≠ 0) :
    deriv (fun x1 ↦ 1 / √((x1 - x2) ^ 2 + b ^ 2)) x1 + deriv (fun x2 ↦ 1 / √((x1 - x2) ^ 2 + b ^ 2)) x2 = 0 := by
  have hder1 : HasDerivAt (fun x1 ↦ 1 / √((x1 - x2) ^ 2 + b ^ 2)) _ x1 :=
    (hasDerivAt_const _ 1).fun_div (((((hasDerivAt_id' _).sub_const x2).fun_pow 2).add_const (b ^ 2)).sqrt (by positivity)) hne
  have hder2 : HasDerivAt (fun x2 ↦ 1 / √((x1 - x2) ^ 2 + b ^ 2)) _ x2 :=
    (hasDerivAt_const _ 1).fun_div (((((hasDerivAt_id' _).const_sub x1).fun_pow 2).add_const (b ^ 2)).sqrt (by positivity)) hne
  rw [hder1.deriv, hder2.deriv]
  ring

/-- When a scattering process and its reverse are equally probable, their combined momentum transfer to the ion is the same with and without the Pauli factors. -/
theorem pauli_factors_drop_out_of_momentum_transfer (p1 p2 f1 f2 : ℝ) (hp1 : 0 < p1) (hp2 : 0 < p2) (hf1 : 0 < f1) (hf2 : 0 < f2) :
    f1 * (1 - f2) * (p1 - p2) + f2 * (1 - f1) * (p2 - p1) = f1 * (p1 - p2) + f2 * (p2 - p1) := by
  ring

/-- The effective valences of species A and B, weighted with their number fractions, add up to zero. -/
theorem mean_effective_valence_eq_zero (c zA zB qA qB qbar zbar : ℝ) (hc : 0 < c) (hzA : 0 < zA) (hzB : 0 < zB) (hqA : 0 < qA)
    (hqB : 0 < qB) (hne : qbar ≠ 0) (eqbar : qbar = c * qA + (1 - c) * qB)
    (ezbar : zbar = c * zA + (1 - c) * zB) :
    c * (zA - zbar * qA / qbar) + (1 - c) * (zB - zbar * qB / qbar) = 0 := by
  subst ezbar eqbar
  field_simp
  ring

/-- The effective valence of the activated atom, written with the mean cross section, equals −zv·n·(r − 1)/(n + r). -/
theorem activated_atom_effective_valence (n r zv : ℝ) (hn : 0 < n) (hr : 0 < r) (hzv : 0 < zv) :
    zv * (1 - r / ((n + r) / (n + 1))) = (-zv) * n * (r - 1) / (n + r) := by
  field_simp
  ring

/-- The effective valence of each host atom, written with the mean cross section, equals zv·(r − 1)/(n + r). -/
theorem host_atom_effective_valence (n r zv : ℝ) (hn : 0 < n) (hr : 0 < r) (hzv : 0 < zv) :
    zv * (1 - 1 / ((n + r) / (n + 1))) = zv * (r - 1) / (n + r) := by
  field_simp
  ring

end EffectiveValencesOfIonsInA
